import Mathlib

/-!
# Boron doping of silicon: from supply-limited to solubility-limited uptake

Boron diffuses into initially undoped silicon (x > 0) with constant diffusivity Ds. The silicon absorbs the whole constant atom flux Js from the vapour, so the dose is Q = Js·t, until its surface concentration Cs reaches the solubility at time tstar = π·Ds·Cs²/(4·Js²). Cs then stays fixed; in theorems involving tstar, Cs is the solubility.

The concentration is modelled as Cs·f(x/dl), with depth scale dl and f(z) = exp(−z²) − √π·z·erfc z. This profile has dose Q = √π·Cs·dl/4 and first moment M = Cs·dl²/6. The diffusion equation gives dM/dt = Ds·Cs. With Cs fixed, the model therefore has d(Q²)/dt = 3π·Ds·Cs²/8, and Q² = (Js·tstar)²·(3t/tstar − 1)/2 for t ≥ tstar. These expressions are taken as given; the theorems are algebraic identities between them.
-/

open Real

namespace BoronDopingOfSiliconFromSupply

/-- For positive Cs and dl, the expression 8Q²/(3π·Cs) with the dose Q = √π·Cs·dl/4 equals the first moment Cs·dl²/6. -/
theorem first_moment_in_terms_of_dose (Cs dl : ℝ) (hCs : 0 < Cs) (hdl : 0 < dl) :
    8 * (√π * Cs * dl / 4) ^ 2 / (3 * π * Cs) = Cs * dl ^ 2 / 6 := by
  field_simp
  rw [Real.sq_sqrt (by positivity)]
  ring

/-- The model's growth rate of the squared dose at a saturated surface, 3π·Ds·Cs²/8, equals 3·Js²·tstar/2. -/
theorem squared_dose_rate_in_terms_of_crossover_time (Ds Js Cs tstar : ℝ) (hDs : 0 < Ds) (hJs : 0 < Js) (hCs : 0 < Cs)
    (etstar : tstar = π * Ds * Cs ^ 2 / (4 * Js ^ 2)) :
    3 * π * Ds * Cs ^ 2 / 8 = 3 * Js ^ 2 * tstar / 2 := by
  subst etstar
  field_simp
  ring

/-- At t = tstar, the model's expression for the squared solubility-limited dose equals (Js·tstar)², the square of the supply-limited dose. -/
theorem squared_model_dose_matches_supply_at_crossover (Ds Js Cs tstar : ℝ) (hDs : 0 < Ds) (hJs : 0 < Js) (hCs : 0 < Cs)
    (etstar : tstar = π * Ds * Cs ^ 2 / (4 * Js ^ 2)) :
    (Js * (π * Ds * Cs ^ 2 / (4 * Js ^ 2))) ^ 2 * (3 * tstar / (π * Ds * Cs ^ 2 / (4 * Js ^ 2)) - 1) / 2 = (Js * tstar) ^ 2 := by
  subst etstar
  field_simp
  ring

end BoronDopingOfSiliconFromSupply
